import Mathlib

/-!
# Deep-depletion transient of a p-type MOS capacitor

A p-type MOS capacitor is stepped from flat band into deep depletion and held at vv above flat band. Premises: uniform, fully ionised acceptors of density n, a sharp depletion edge at depth x, no initial inversion charge, and bulk generation per area proportional to x minus its final value. With elementary charge q, semiconductor permittivity ee and oxide capacitance per area cc, voltage balance gives the magnitude of the inversion charge per area, Q = cc·vv−cc·q·n·x²/(2·ee)−q·n·x.

The ratio of oxide capacitance to measured high-frequency capacitance, 1+cc·x/ee, is written z or Y; its initial value is Y0, its final value b or Yf. At time t after the step it obeys dz/dt = −κ(z−b)/z, where κ is the intrinsic carrier density divided by the product of n and the generation lifetime. Integration gives κt = F = Y0−Y+Yf·log((Y0−Yf)/(Y−Yf)), with log the natural logarithm.
-/

open Real

namespace DeepDepletionTransientOfAP

/-- At fixed gate voltage, the inversion charge per area Q and the depletion width x satisfy −dQ/dx = q·n·(1 + cc·x/ee). -/
theorem inversion_charge_gain_per_decrease_of_depletion_width (x q n cc ee vv : ℝ) (hx : 0 < x) (hq : 0 < q) (hn : 0 < n) (hcc : 0 < cc) (hee : 0 < ee)
    (hvv : 0 < vv) :
    -deriv (fun x ↦ cc * vv - cc * q * n * x ^ 2 / (2 * ee) - q * n * x) x = q * n * (1 + cc * x / ee) := by
  have hder : HasDerivAt (fun x ↦ cc * vv - cc * q * n * x ^ 2 / (2 * ee) - q * n * x) _ x :=
    (((((hasDerivAt_id' _).fun_pow 2).const_mul (cc * q * n)).div_const (2 * ee)).const_sub (cc * vv)).fun_sub ((hasDerivAt_id' _).const_mul (q * n))
  rw [hder.deriv]
  ring

/-- The rate of change of the capacitance ratio in units of κ, −(z − b)/z, has derivative −1/b with respect to z at the final value z = b. -/
theorem slope_of_rate_law_at_final_capacitance_ratio (b : ℝ) (hb : 0 < b) :
    deriv (fun z ↦ (-(z - b)) / z) b = (-1) / b := by
  have hder : HasDerivAt (fun z ↦ (-(z - b)) / z) _ b :=
    ((hasDerivAt_id' _).sub_const b).fun_neg.fun_div (hasDerivAt_id' _) (by positivity)
  rw [hder.deriv]
  field_simp
  ring

/-- With Y and Yf fixed, and both Y and Y0 different from Yf, the derivative of the scaled time F with respect to the initial capacitance ratio Y0 is Y0/(Y0 − Yf). -/
theorem derivative_of_scaled_time_wrt_initial_capacitance_ratio (Yf Y Y0 : ℝ) (hYf : 0 < Yf) (hY : 0 < Y) (hY0 : 0 < Y0) (hne : Y - Yf ≠ 0)
    (hne1 : Y0 - Yf ≠ 0) :
    deriv (fun Y0 ↦ Y0 - Y + Yf * log ((Y0 - Yf) / (Y - Yf))) Y0 = Y0 / (Y0 - Yf) := by
  have hder : HasDerivAt (fun Y0 ↦ Y0 - Y + Yf * log ((Y0 - Yf) / (Y - Yf))) _ Y0 :=
    ((hasDerivAt_id' _).sub_const Y).fun_add (((((hasDerivAt_id' _).sub_const Yf).div_const (Y - Yf)).log (by positivity)).const_mul Yf)
  rw [hder.deriv]
  field_simp
  ring

end DeepDepletionTransientOfAP
